import Mathlib

/-!
# Fisher information on an oxide film's thickness under lamp drift

An oxide film's thickness dd is fitted to a log-reflectance spectrum ln R. Each channel has independent Gaussian noise of standard deviation s. Lamp drift adds an independent Gaussian offset, shared by all channels, with standard deviation cs and variance q = cs². Neither depends on dd.

For three channels, g1, g2, g3 are the sensitivities ∂(ln R)/∂dd, gm their mean, vm their mean squared deviation, and Fsym the Fisher information on dd. For M channels with mean sensitivity gg and mean squared deviation vv, the information is taken as M·vv/s² + M·gg²/(s²+M·q).

The film (index nn) lies on a semi-infinite substrate (higher index nₛ), both lossless, lit from vacuum at normal incidence with wavelength lam. Its Airy reflectance is R = As/Bs; u1 = (nn−1)/(nn+1) and u2 = (nₛ−nn)/(nₛ+nn) are the negated Fresnel amplitude coefficients of the two interfaces.
-/

open Real

namespace FisherInformationOnAnOxideFilm

/-- For three channels with a shared offset, the Fisher information is the sum of a shape term 3·vm/s², which does not contain the drift, and a level term 3·gm²/(s²·(1 + 3·cs²/s²)). -/
theorem three_channel_information_splits_into_shape_and_level (s cs g1 g2 g3 Fsym gm vm : ℝ) (hs : 0 < s) (hcs : 0 < cs)
    (eFsym : Fsym = (g1 ^ 2 + g2 ^ 2 + g3 ^ 2 - cs ^ 2 * (g1 + g2 + g3) ^ 2 / (s ^ 2 + 3 * cs ^ 2)) / s ^ 2)
    (egm : gm = (g1 + g2 + g3) / 3)
    (evm : vm = ((g1 - gm) ^ 2 + (g2 - gm) ^ 2 + (g3 - gm) ^ 2) / 3) :
    Fsym = 3 * vm / s ^ 2 + 3 * gm ^ 2 / (s ^ 2 * (1 + 3 * cs ^ 2 / s ^ 2)) := by
  subst evm egm eFsym
  field_simp
  ring

/-- The derivative of the Fisher information with respect to the drift variance q is −M²·gg²/(s² + M·q)². -/
theorem derivative_of_information_with_respect_to_drift_variance (s q M vv gg : ℝ) (hs : 0 < s) (hq : 0 < q) (hM : 0 < M) (hvv : 0 < vv) :
    deriv (fun q ↦ M * vv / s ^ 2 + M * gg ^ 2 / (s ^ 2 + M * q)) q = (-M ^ 2) * gg ^ 2 / (s ^ 2 + M * q) ^ 2 := by
  have hder : HasDerivAt (fun q ↦ M * vv / s ^ 2 + M * gg ^ 2 / (s ^ 2 + M * q)) _ q :=
    ((hasDerivAt_const _ (M * gg ^ 2)).fun_div (((hasDerivAt_id' _).const_mul M).const_add (s ^ 2)) (by positivity)).const_add (M * vv / s ^ 2)
  rw [hder.deriv]
  ring

/-- The Fisher information with noise s/2 and drift cs is four times the Fisher information with noise s and drift 2·cs. -/
theorem information_at_half_noise_is_four_times_that_at_double_drift (s cs M vv gg : ℝ) (hs : 0 < s) (hcs : 0 < cs) (hM : 0 < M) (hvv : 0 < vv) :
    4 * M * vv / s ^ 2 + 4 * M * gg ^ 2 / (s ^ 2 + 4 * M * cs ^ 2) = M * vv / (s / 2) ^ 2 + M * gg ^ 2 / ((s / 2) ^ 2 + M * cs ^ 2) := by
  field_simp
  ring

/-- The denominator Bs of the Airy reflectance exceeds its numerator As by (1 − u1²)(1 − u2²), whatever the film thickness and the wavelength. -/
theorem airy_denominator_minus_numerator (lam dd nn u1 u2 As Bs : ℝ) (hlam : 0 < lam) (hdd : 0 < dd) (hnn : 0 < nn) (hu1 : 0 < u1)
    (hu2 : 0 < u2) (eAs : As = u1 ^ 2 + u2 ^ 2 + 2 * u1 * u2 * cos (4 * π * nn * dd / lam))
    (eBs : Bs = 1 + u1 ^ 2 * u2 ^ 2 + 2 * u1 * u2 * cos (4 * π * nn * dd / lam)) :
    Bs - As = (1 - u1 ^ 2) * (1 - u2 ^ 2) := by
  subst eBs eAs
  ring

end FisherInformationOnAnOxideFilm
